import Mathlib

/-!
# Total loss of a fixed-angle waveguide bend: derivatives for the stationary radii

A waveguide follows a circular arc of radius R and fixed angle θ. Its loss per length, in decibels per unit length, is modelled as a₀ + K·exp(−cR): the straight loss a₀ plus a bend loss, with positive constants a₀, K and c. The ends add no loss, and the arc length is θR, so the total loss is (θK/c)·F(x) with F(x) = x·(rho + exp(−x)). Here x = cR is the dimensionless radius and rho = a₀/K. The loss is stationary where g(x) = (x − 1)·exp(−x) equals rho. The variable X stands for the dimensionless radius cR at the local minimum of the loss, which exists for rho < exp(−2) and has X > 2. There the stationary condition reads ln rho = ln(X − 1) − X. In the theorems, log is the natural logarithm.
-/

open Real

namespace TotalLossOfAFixedAngle

/-- For positive x and rho, the scaled total loss F(x) = x·(rho + exp(−x)) has the derivative rho − (x − 1)·exp(−x) with respect to the dimensionless radius x. -/
theorem deriv_scaled_total_loss (x rho : ℝ) (hx : 0 < x) (hrho : 0 < rho) :
    deriv (fun x ↦ x * (rho + exp (-x))) x = rho - (x - 1) * exp (-x) := by
  have hder : HasDerivAt (fun x ↦ x * (rho + exp (-x))) _ x :=
    (hasDerivAt_id' _).fun_mul ((hasDerivAt_id' _).fun_neg.exp.const_add rho)
  rw [hder.deriv]
  ring

/-- For x > 0, the function g(x) = (x − 1)·exp(−x) of the stationary condition g(x) = rho has the derivative (2 − x)·exp(−x). -/
theorem deriv_stationary_condition_function (x : ℝ) (hx : 0 < x) :
    deriv (fun x ↦ (x - 1) * exp (-x)) x = (2 - x) * exp (-x) := by
  have hder : HasDerivAt (fun x ↦ (x - 1) * exp (-x)) _ x :=
    ((hasDerivAt_id' _).sub_const 1).fun_mul (hasDerivAt_id' _).fun_neg.exp
  rw [hder.deriv]
  ring

/-- The expression log(X − 1) − X, which equals ln rho when X is the dimensionless radius of the local loss minimum, has the derivative −(X − 2)/(X − 1) with respect to X, for X > 0 and X ≠ 1. -/
theorem deriv_log_loss_ratio_wrt_scaled_radius_at_minimum (X : ℝ) (hX : 0 < X) (hne : X - 1 ≠ 0) :
    deriv (fun X ↦ log (X - 1) - X) X = (-(X - 2)) / (X - 1) := by
  have hder : HasDerivAt (fun X ↦ log (X - 1) - X) _ X :=
    (((hasDerivAt_id' _).sub_const 1).log hne).fun_sub (hasDerivAt_id' _)
  rw [hder.deriv]
  field_simp
  ring

end TotalLossOfAFixedAngle
